import Mathlib

/-!
# Algebraic steps toward Clark's moments of the maximum of two arrival times

Two signals reach a merge point at jointly Gaussian times X₁ and X₂; the output time is M = max(X₁, X₂). The arrivals have means ma and m2, standard deviations s1 and s2, and correlation coefficient r, taken positive where it appears. Both tt and t denote the nonzero standard deviation of X₁ − X₂, namely √(s1² + s2² − 2·r·s1·s2). The normalised gap between the means is a = (ma − m2)/t, and Z = (X₁ − X₂)/t − a is the standardised difference. The covariance of X₁ with Z is bb1 = (s1² − r·s1·s2)/tt, also written ba; that of X₂ with Z is bb2 = (r·s1·s2 − s2²)/tt, also written b2. Removing from either arrival its mean and its part proportional to Z leaves the same residual W. The standard normal density is φ.
-/

open Real

namespace AlgebraicStepsTowardClarkSMoments

/-- The covariances of the two arrivals with the standardised difference Z satisfy bb1 − bb2 = tt, the standard deviation of X₁ − X₂. -/
theorem covariance_difference_eq_std_of_difference (s1 s2 r tt bb1 bb2 : ℝ) (hs1 : 0 < s1) (hs2 : 0 < s2) (hr : 0 < r) (hne : tt ≠ 0)
    (ett : tt = √(s1 ^ 2 + s2 ^ 2 - 2 * r * s1 * s2))
    (ebb1 : bb1 = (s1 ^ 2 - r * s1 * s2) / tt) (ebb2 : bb2 = (r * s1 * s2 - s2 ^ 2) / tt) :
    bb1 - bb2 = tt := by
  subst ebb2 ebb1 ett
  grind

/-- The expression s1² − bb1² for the variance of the residual W, formed from the first arrival, equals s1²·s2²·(1 − r²)/tt². -/
theorem residual_variance_from_first_arrival (s1 s2 r tt bb1 : ℝ) (hs1 : 0 < s1) (hs2 : 0 < s2) (hr : 0 < r) (hne : tt ≠ 0)
    (hne1 : tt ^ 2 ≠ 0) (ett : tt = √(s1 ^ 2 + s2 ^ 2 - 2 * r * s1 * s2))
    (ebb1 : bb1 = (s1 ^ 2 - r * s1 * s2) / tt) :
    s1 ^ 2 - bb1 ^ 2 = s1 ^ 2 * s2 ^ 2 * (1 - r ^ 2) / tt ^ 2 := by
  subst ebb1 ett
  grind

/-- The expression s2² − bb2² for the variance of the residual W, formed from the second arrival, equals s1²·s2²·(1 − r²)/tt². -/
theorem residual_variance_from_second_arrival (s1 s2 r tt bb2 : ℝ) (hs1 : 0 < s1) (hs2 : 0 < s2) (hr : 0 < r) (hne : tt ≠ 0)
    (hne1 : tt ^ 2 ≠ 0) (ett : tt = √(s1 ^ 2 + s2 ^ 2 - 2 * r * s1 * s2))
    (ebb2 : bb2 = (r * s1 * s2 - s2 ^ 2) / tt) :
    s2 ^ 2 - bb2 ^ 2 = s1 ^ 2 * s2 ^ 2 * (1 - r ^ 2) / tt ^ 2 := by
  subst ebb2 ett
  grind

/-- When the covariances satisfy ba = b2 + t and the means satisfy ma = m2 + a·t, the expression 2·(ma·ba − m2·b2) − a·(ba² − b2²), which multiplies φ(a) in the second moment of M, equals (ma + m2)·t. -/
theorem second_moment_density_coefficient_simplifies (a m2 b2 t ba ma : ℝ) (ht : 0 < t) (eba : ba = b2 + t) (ema : ma = m2 + a * t) :
    2 * (ma * ba - m2 * b2) - a * (ba ^ 2 - b2 ^ 2) = (ma + m2) * t := by
  subst ema eba
  ring

end AlgebraicStepsTowardClarkSMoments
